import Mathlib

/-!
# Amorphous layer on a crystal eroded by an ion beam

An ion beam erodes an initially undamaged crystal and displaces atoms beneath its flat surface. The displacements of one ion are distributed in depth as exp(−z/L)/L, where z is the depth below the present surface and L the decay length. Layers do not mix or anneal, and the material parameters are constant. s is the distance the surface has receded, nu the number of displacements per incident ion, and Y the number of atoms removed per incident ion.

The dose, the mean number of displacements per atom, is (nu/Y) · exp(−z/L) · (1 − exp(−s/L)). A layer is amorphous once its dose reaches xc. After long erosion the amorphous thickness is L · log(nu/(Y · xc)), provided nu/(Y · xc) > 1.
-/

open Real

namespace AmorphousLayerOnACrystalEroded

/-- The derivative of the dose with respect to the eroded depth s, minus its derivative with respect to the depth z, equals the dose freshly produced at z per unit of eroded depth, (nu/(Y · L)) · exp(−z/L). -/
theorem dose_satisfies_local_balance (z L s nu Y : ℝ) (hz : 0 < z) (hL : 0 < L) (hs : 0 < s) (hnu : 0 < nu) (hY : 0 < Y) :
    deriv (fun s ↦ nu / Y * exp ((-z) / L) * (1 - exp ((-s) / L))) s - deriv (fun z ↦ nu / Y * exp ((-z) / L) * (1 - exp ((-s) / L))) z = nu / (Y * L) * exp ((-z) / L) := by
  have hder1 : HasDerivAt (fun s ↦ nu / Y * exp ((-z) / L) * (1 - exp ((-s) / L))) _ s :=
    (((hasDerivAt_id' _).fun_neg.div_const L).exp.const_sub 1).const_mul (nu / Y * exp ((-z) / L))
  have hder2 : HasDerivAt (fun z ↦ nu / Y * exp ((-z) / L) * (1 - exp ((-s) / L))) _ z :=
    (((hasDerivAt_id' _).fun_neg.div_const L).exp.const_mul (nu / Y)).mul_const (1 - exp ((-s) / L))
  rw [hder1.deriv, hder2.deriv]
  ring

/-- The derivative of the steady amorphous thickness with respect to the decay length L, multiplied by L, equals the thickness itself. -/
theorem decay_length_mul_deriv_steady_thickness_eq_thickness (L nu Y xc : ℝ) (hL : 0 < L) (hnu : 0 < nu) (hY : 0 < Y) (hxc : 0 < xc) :
    L * deriv (fun L ↦ L * log (nu / (Y * xc))) L = L * log (nu / (Y * xc)) := by
  have hder : HasDerivAt (fun L ↦ L * log (nu / (Y * xc))) _ L :=
    (hasDerivAt_id' _).mul_const (log (nu / (Y * xc)))
  rw [hder.deriv]
  ring

/-- The derivative of the steady amorphous thickness with respect to the number Y of atoms removed per ion, multiplied by Y, equals minus the decay length L. -/
theorem sputter_yield_mul_deriv_steady_thickness_eq_neg_decay_length (L nu Y xc : ℝ) (hL : 0 < L) (hnu : 0 < nu) (hY : 0 < Y) (hxc : 0 < xc) :
    Y * deriv (fun Y ↦ L * log (nu / (Y * xc))) Y = -L := by
  have hder : HasDerivAt (fun Y ↦ L * log (nu / (Y * xc))) _ Y :=
    (((hasDerivAt_const _ nu).fun_div ((hasDerivAt_id' _).mul_const xc) (by positivity)).log (by positivity)).const_mul L
  rw [hder.deriv]
  field_simp
  ring

end AmorphousLayerOnACrystalEroded
